import Mathlib

/-!
# Pull-in, release and adhesion in a suspended nanotube switch

A suspended carbon-nanotube film is modelled as a rigid conducting plate, parallel to a fixed gate across a vacuum gap with a uniform field. A linear spring of constant kap holds it, and an ideal source keeps the voltage u between film and gate. The displacement of the film towards the gate is x, the gap at x = 0 is g, and S is the vacuum permittivity times the facing area. Wx is the squared voltage at which electrostatic and spring force balance at x; its value at x = g/3 is the squared pull-in voltage.

A rigid contact stops the film and can hold it by adhesion. The travel to the contact divided by g is y, and f is the largest adhesive pull divided by kap·g. For y ≥ 1/3, the squared ratio of release to closing voltage is (27/4)(1 − y)²(y − f).
-/

open Real

namespace PullInReleaseAndAdhesionIn

/-- The derivative of half the capacitance times the squared voltage with respect to the displacement, at fixed voltage, is S·u²/(2(g − x)²), the electrostatic force towards the gate. -/
theorem electrostatic_force_from_capacitance_gradient (x g S u : ℝ) (hx : 0 < x) (hg : 0 < g) (hS : 0 < S) (hu : 0 < u) (hne : 2 * (g - x) ≠ 0)
    (hne1 : 2 * (g - x) ^ 2 ≠ 0) :
    deriv (fun x ↦ S * u ^ 2 / (2 * (g - x))) x = S * u ^ 2 / (2 * (g - x) ^ 2) := by
  have hder : HasDerivAt (fun x ↦ S * u ^ 2 / (2 * (g - x))) _ x :=
    (hasDerivAt_const _ (S * u ^ 2)).fun_div (((hasDerivAt_id' _).const_sub g).const_mul 2) hne
  rw [hder.deriv]
  field_simp
  ring

/-- The electrostatic force minus the spring force equals S/(2(g − x)²) times the difference between the squared voltage and the squared balance voltage Wx. -/
theorem net_force_eq_prefactor_mul_voltage_sq_sub_balance (x g kap S u Wx : ℝ) (hx : 0 < x) (hg : 0 < g) (hkap : 0 < kap) (hS : 0 < S) (hu : 0 < u)
    (hne : 2 * (g - x) ^ 2 ≠ 0) (eWx : Wx = 2 * kap * x * (g - x) ^ 2 / S) :
    S * u ^ 2 / (2 * (g - x) ^ 2) - kap * x = S / (2 * (g - x) ^ 2) * (u ^ 2 - Wx) := by
  subst eWx
  grind

/-- The derivative of the squared balance voltage with respect to the displacement is (2·kap/S)(g − x)(g − 3x). -/
theorem deriv_squared_balance_voltage (x g kap S : ℝ) (hx : 0 < x) (hg : 0 < g) (hkap : 0 < kap) (hS : 0 < S) :
    deriv (fun x ↦ 2 * kap * x * (g - x) ^ 2 / S) x = 2 * kap / S * (g - x) * (g - 3 * x) := by
  have hder : HasDerivAt (fun x ↦ 2 * kap * x * (g - x) ^ 2 / S) _ x :=
    (((hasDerivAt_id' _).const_mul (2 * kap)).fun_mul (((hasDerivAt_id' _).const_sub g).fun_pow 2)).div_const S
  rw [hder.deriv]
  ring

/-- At a displacement of one third of the gap, the squared balance voltage is 8·kap·g³/(27·S). -/
theorem squared_balance_voltage_at_one_third_gap (g kap S : ℝ) (hg : 0 < g) (hkap : 0 < kap) (hS : 0 < S) :
    2 * kap * (g / 3) * (g - g / 3) ^ 2 / S = 8 * kap * g ^ 3 / (27 * S) := by
  ring

/-- The squared pull-in voltage minus the squared balance voltage at displacement x equals (2·kap/S)(x − g/3)²(4g/3 − x). -/
theorem squared_pull_in_voltage_sub_squared_balance_voltage (x g kap S Wx : ℝ) (hx : 0 < x) (hg : 0 < g) (hkap : 0 < kap) (hS : 0 < S)
    (eWx : Wx = 2 * kap * x * (g - x) ^ 2 / S) :
    2 * kap * (g / 3) * (g - g / 3) ^ 2 / S - Wx = 2 * kap / S * (x - g / 3) ^ 2 * (4 * g / 3 - x) := by
  subst eWx
  ring

/-- The derivative of (1 − y)²(y − f), the travel-dependent factor of the squared release voltage, with respect to the relative travel y is (1 − y)(1 + 2f − 3y). -/
theorem deriv_release_factor_wrt_relative_travel (y f : ℝ) (hy : 0 < y) (hf : 0 < f) :
    deriv (fun y ↦ (1 - y) ^ 2 * (y - f)) y = (1 - y) * (1 + 2 * f - 3 * y) := by
  have hder : HasDerivAt (fun y ↦ (1 - y) ^ 2 * (y - f)) _ y :=
    (((hasDerivAt_id' _).const_sub 1).fun_pow 2).fun_mul ((hasDerivAt_id' _).sub_const f)
  rw [hder.deriv]
  ring

/-- At the relative travel y = (1 + 2f)/3, the expression for the squared ratio of release to closing voltage takes the value (1 − f)³. -/
theorem squared_voltage_ratio_at_travel_one_add_two_f_div_three (f : ℝ) (hf : 0 < f) :
    27 / 4 * ((1 - (1 + 2 * f) / 3) ^ 2 * ((1 + 2 * f) / 3 - f)) = (1 - f) ^ 3 := by
  ring

/-- The value (1 − f)³ of the squared voltage ratio at y = (1 + 2f)/3 minus its value 1 − 3f at y = 1/3 equals f²(3 − f). -/
theorem squared_voltage_ratio_sub_value_at_one_third_travel (f : ℝ) (hf : 0 < f) :
    (1 - f) ^ 3 - (1 - 3 * f) = f ^ 2 * (3 - f) := by
  ring

end PullInReleaseAndAdhesionIn
